import Mathlib

/-!
# Splitting and binding of a nearly free linear rotor in an axial P₂ potential

A homonuclear diatomic molecule (H₂, D₂) on a surface is modelled as a rigid rotor with Hamiltonian Bj² + V₂P₂(cos θ), where θ is the angle between molecular axis and surface normal and P₂(x) = (3x² − 1)/2. In the theorems, b is the rotational constant B (an energy) and v the anisotropy V₂. J and K are the rotational quantum number j and its projection k on the normal, treated as real numbers. sh00, sh10 and sh11 are the energy shifts from Bj(j+1) of the states (j,k) = (0,0), (1,0) and (1,±1); their expressions through second order in V₂ are hypotheses. The excess binding of a j = 1 sublevel over j = 0 is sh00 minus that sublevel's shift. w is the ground-state average of P₂. The theorems are algebraic identities, stated for positive J, b, v and w.
-/

open Real

namespace SplittingAndBindingOfANearly

/-- The numerator of the diagonal element ⟨jk|cos²θ|jk⟩, taken over the common denominator (2J − 1)(2J + 1)(2J + 3), factors as (2J + 1)(2J² + 2J − 1 − 2K²). -/
theorem cos_sq_diagonal_numerator_factors (J K : ℝ) (hJ : 0 < J) :
    (2 * J - 1) * ((J + 1) ^ 2 - K ^ 2) + (2 * J + 3) * (J ^ 2 - K ^ 2) = (2 * J + 1) * (2 * J ^ 2 + 2 * J - 1 - 2 * K ^ 2) := by
  ring

/-- With ⟨jk|cos²θ|jk⟩ given as a sum of two fractions with nonzero denominators, the diagonal element of P₂, (3/2)⟨cos²θ⟩ − 1/2, equals (J(J + 1) − 3K²)/((2J − 1)(2J + 3)). -/
theorem p2_diagonal_element_closed_form (J K : ℝ) (hJ : 0 < J) (hne : (2 * J - 1) * (2 * J + 1) ≠ 0)
    (hne1 : (2 * J - 1) * (2 * J + 3) ≠ 0) :
    3 / 2 * (((J + 1) ^ 2 - K ^ 2) / ((2 * J + 1) * (2 * J + 3)) + (J ^ 2 - K ^ 2) / ((2 * J - 1) * (2 * J + 1))) - 1 / 2 = (J * (J + 1) - 3 * K ^ 2) / ((2 * J - 1) * (2 * J + 3)) := by
  grind

/-- The squared P₂ coupling between j and j + 2, written as (9/4)a(J)²a(J + 1)² with a(J)² = ((J + 1)² − K²)/((2J + 1)(2J + 3)), equals (3/(2(2J + 3)))² ((J + 1)² − K²)((J + 2)² − K²)/((2J + 1)(2J + 5)). -/
theorem p2_coupling_squared_closed_form (J K : ℝ) (hJ : 0 < J) :
    9 / 4 * ((J + 1) ^ 2 - K ^ 2) / ((2 * J + 1) * (2 * J + 3)) * ((J + 2) ^ 2 - K ^ 2) / ((2 * J + 3) * (2 * J + 5)) = (3 / (2 * (2 * J + 3))) ^ 2 * ((J + 1) ^ 2 - K ^ 2) * ((J + 2) ^ 2 - K ^ 2) / ((2 * J + 1) * (2 * J + 5)) := by
  field_simp
  ring

/-- For v > 0, the shifts through second order give an energy difference of 3v/5 − 9v²/(1750b) between the singlet (k = 0) and the doublet (k = ±1) of j = 1. -/
theorem j1_singlet_doublet_gap_second_order (v b sh10 sh11 : ℝ) (hv : 0 < v) (hb : 0 < b)
    (esh10 : sh10 = 2 * v / 5 - 27 * v ^ 2 / (1750 * b))
    (esh11 : sh11 = (-v) / 5 - 9 * v ^ 2 / (875 * b)) :
    sh10 - sh11 = 3 * v / 5 - 9 * v ^ 2 / (1750 * b) := by
  subst esh11 esh10
  ring

/-- For v > 0, the shifts through second order give the j = 1, k = ±1 doublet an excess binding over j = 0 of v/5 − 121v²/(5250b). -/
theorem doublet_excess_binding_second_order (v b sh00 sh11 : ℝ) (hv : 0 < v) (hb : 0 < b) (esh00 : sh00 = (-v ^ 2) / (30 * b))
    (esh11 : sh11 = (-v) / 5 - 9 * v ^ 2 / (875 * b)) :
    sh00 - sh11 = v / 5 - 121 * v ^ 2 / (5250 * b) := by
  subst esh11 esh00
  ring

/-- For v > 0, the shifts through second order give the j = 1, k = 0 singlet an excess binding over j = 0 of −2v/5 − 47v²/(2625b). -/
theorem singlet_excess_binding_second_order (v b sh00 sh10 : ℝ) (hv : 0 < v) (hb : 0 < b) (esh00 : sh00 = (-v ^ 2) / (30 * b))
    (esh10 : sh10 = 2 * v / 5 - 27 * v ^ 2 / (1750 * b)) :
    sh00 - sh10 = (-2) * v / 5 - 47 * v ^ 2 / (2625 * b) := by
  subst esh10 esh00
  ring

/-- With ⟨cos²θ⟩ = (1 + 2w)/3 and w > 0, the expression 3b − b/⟨cos²θ⟩ for the variational lower bound on the singlet's excess binding equals 6bw/(1 + 2w). -/
theorem singlet_variational_bound_expression (b w : ℝ) (hb : 0 < b) (hw : 0 < w) :
    3 * b - b / ((1 + 2 * w) / 3) = 6 * b * w / (1 + 2 * w) := by
  field_simp
  ring

/-- With ⟨sin²θ cos²φ⟩ = (1 − w)/3, where φ is the azimuth, and with w > 0 and w ≠ 1, the expression 3b − b/⟨sin²θ cos²φ⟩ for the variational lower bound on the doublet's excess binding equals −3bw/(1 − w). -/
theorem doublet_variational_bound_expression (b w : ℝ) (hb : 0 < b) (hw : 0 < w) (hne : (1 - w) / 3 ≠ 0) (hne1 : 1 - w ≠ 0) :
    3 * b - b / ((1 - w) / 3) = (-3) * b * w / (1 - w) := by
  field_simp
  ring

/-- For v > 0, the shifts through second order of the three j = 1 states, weighted equally, have the mean −3v²/(250b). -/
theorem j1_mean_shift_second_order (v b sh10 sh11 : ℝ) (hv : 0 < v) (hb : 0 < b)
    (esh10 : sh10 = 2 * v / 5 - 27 * v ^ 2 / (1750 * b))
    (esh11 : sh11 = (-v) / 5 - 9 * v ^ 2 / (875 * b)) :
    (sh10 + 2 * sh11) / 3 = (-3) * v ^ 2 / (250 * b) := by
  subst esh11 esh10
  ring

/-- For v > 0, the excess binding over j = 0 through second order, averaged with equal weights over the three j = 1 states, is −8v²/(375b). -/
theorem j1_mean_excess_binding_second_order (v b sh00 sh10 sh11 : ℝ) (hv : 0 < v) (hb : 0 < b) (esh00 : sh00 = (-v ^ 2) / (30 * b))
    (esh10 : sh10 = 2 * v / 5 - 27 * v ^ 2 / (1750 * b))
    (esh11 : sh11 = (-v) / 5 - 9 * v ^ 2 / (875 * b)) :
    sh00 - (sh10 + 2 * sh11) / 3 = (-8) * v ^ 2 / (375 * b) := by
  subst esh11 esh10 esh00
  ring

end SplittingAndBindingOfANearly
